import Mathlib

/-!
# Effective desorption time for a rectangular laser heating pulse

A rectangular laser pulse of length ts, absorbed at the surface, heats a half-space with constant thermal properties. A thermally negligible layer desorbs in first order at the rate ν·exp(−Es/T), where T is the surface temperature and Es the activation energy divided by Boltzmann's constant. At time tt during the pulse, T = T₀ + dTs·√(tt/ts), peaking at Tp = T₀ + dTs. Ts means Tp in the first theorem and T₀ in the last.

Further, dd = dTs/Tp, uu = (Tp−T)/dTs, yy = uu/(1−dd·uu) and β = Es·dTs/Tp². With θ = 1−uu, heating and cooling together spend the time ts·w per unit θ, where w = (3θ + θ⁻³)/2. For large β, the effective desorption time (integrated rate divided by peak rate) is approximately ts·∫g·exp(−β·yy) d(yy), taken over the temperatures passed twice, with the weight g = w/(1+dd·yy)².
-/

open Real

namespace EffectiveDesorptionTimeForARectangular

/-- With Ts the peak temperature, Es/T at T = Ts·(1 − dd·uu) exceeds its peak-temperature value Es/Ts by β·uu/(1 − dd·uu), where β = Es·dd·Ts/Ts². -/
theorem arrhenius_exponent_relative_to_peak (Es Ts uu dd : ℝ) (hEs : 0 < Es) (hTs : 0 < Ts) (huu : 0 < uu) (hdd : 0 < dd)
    (hne : Ts * (1 - dd * uu) ≠ 0) (hne1 : 1 - dd * uu ≠ 0) :
    Es / (Ts * (1 - dd * uu)) - Es / Ts = Es * dd * Ts / Ts ^ 2 * uu / (1 - dd * uu) := by
  field_simp
  ring

/-- For positive yy and dd, substituting the scaled temperature drop uu = yy/(1 + dd·yy) into uu/(1 − dd·uu) gives back yy. -/
theorem exponent_variable_inversion (yy dd : ℝ) (hyy : 0 < yy) (hdd : 0 < dd) (hne : 1 - dd * yy / (1 + dd * yy) ≠ 0) :
    yy / (1 + dd * yy) / (1 - dd * yy / (1 + dd * yy)) = yy := by
  field_simp
  ring

/-- For positive yy and dd, the derivative of the scaled temperature drop uu = yy/(1 + dd·yy) with respect to yy is 1/(1 + dd·yy)². -/
theorem deriv_temperature_drop_wrt_exponent_variable (yy dd : ℝ) (hyy : 0 < yy) (hdd : 0 < dd) :
    deriv (fun yy ↦ yy / (1 + dd * yy)) yy = 1 / (1 + dd * yy) ^ 2 := by
  have hder : HasDerivAt (fun yy ↦ yy / (1 + dd * yy)) _ yy :=
    (hasDerivAt_id' _).fun_div (((hasDerivAt_id' _).const_mul dd).const_add 1) (by positivity)
  rw [hder.deriv]
  ring

/-- The weight g of heating and cooling together equals 2 at the peak temperature, yy = 0. -/
theorem weight_at_peak_eq_two (dd : ℝ) (hdd : 0 < dd) (hne : 2 * (1 + dd * 0) ^ 2 ≠ 0) (hne1 : 1 + dd * 0 ≠ 0)
    (hne2 : (1 - 0 / (1 + dd * 0)) ^ 3 ≠ 0) :
    (3 * (1 - 0 / (1 + dd * 0)) + 1 / (1 - 0 / (1 + dd * 0)) ^ 3) / (2 * (1 + dd * 0) ^ 2) = 2 := by
  ring

/-- The derivative of the weight g with respect to yy at the peak temperature, yy = 0, is −4·dd. -/
theorem weight_slope_at_peak (dd : ℝ) (hdd : 0 < dd) (hne : 2 * (1 + dd * 0) ^ 2 ≠ 0) (hne1 : 1 + dd * 0 ≠ 0)
    (hne2 : (1 - 0 / (1 + dd * 0)) ^ 3 ≠ 0) :
    deriv (fun yy ↦ (3 * (1 - yy / (1 + dd * yy)) + 1 / (1 - yy / (1 + dd * yy)) ^ 3) / (2 * (1 + dd * yy) ^ 2)) 0 = (-4) * dd := by
  have hder : HasDerivAt (fun yy ↦ (3 * (1 - yy / (1 + dd * yy)) + 1 / (1 - yy / (1 + dd * yy)) ^ 3) / (2 * (1 + dd * yy) ^ 2)) _ 0 :=
    (((((hasDerivAt_id' _).fun_div (((hasDerivAt_id' _).const_mul dd).const_add 1) (by positivity)).const_sub 1).const_mul 3).fun_add ((hasDerivAt_const _ 1).fun_div ((((hasDerivAt_id' _).fun_div (((hasDerivAt_id' _).const_mul dd).const_add 1) (by positivity)).const_sub 1).fun_pow 3) (by positivity))).fun_div (((((hasDerivAt_id' _).const_mul dd).const_add 1).fun_pow 2).const_mul 2) (by positivity)
  rw [hder.deriv]
  ring

/-- Along the heating curve T = Ts + dTs·√(tt/ts), with Ts the starting temperature, the exponent −Es/T of the desorption rate has the time derivative Es·dTs/(2·ts·(Ts + dTs)²) at the end of the pulse, tt = ts. -/
theorem log_rate_slope_on_heating_curve_at_pulse_end (Es Ts dTs ts : ℝ) (hEs : 0 < Es) (hTs : 0 < Ts) (hdTs : 0 < dTs) (hts : 0 < ts) :
    deriv (fun tt ↦ (-Es) / (Ts + dTs * √(tt / ts))) ts = Es * dTs / (2 * ts * (Ts + dTs) ^ 2) := by
  have hder : HasDerivAt (fun tt ↦ (-Es) / (Ts + dTs * √(tt / ts))) _ ts :=
    (hasDerivAt_const _ (-Es)).fun_div (((((hasDerivAt_id' _).div_const ts).sqrt (by positivity)).const_mul dTs).const_add Ts) (by positivity)
  rw [hder.deriv]
  field_simp
  ring

end EffectiveDesorptionTimeForARectangular
